import Mathlib

/-!
# Solute partition and crossover temperature at a crystallisation front

A planar crystallisation front advances at speed v into amorphous silicon containing a dilute solute. The solute has diffusivity D and jumps across the interface over a distance a. The dimensionless front speed is b = va/D, and ke is the equilibrium partition ratio, crystal to amorphous. A steady solute balance at the front gives the partition ratio (ke + b)/(1 + b).

Both v and D follow Arrhenius laws, and w is the activation energy of v minus that of D. At the reference temperature t, b has the value b_r, and q = k_B ln b_r, with k_B Boltzmann's constant. The crossover temperature, where b = 1, is then T* = 1/(1/t + q/w). Here w and q are positive, so t lies above T*.
-/

open Real

namespace SolutePartitionAndCrossoverTemperatureAt

/-- The rejected share of the solute, one minus the partition ratio at the moving front, equals its equilibrium value 1 − ke divided by 1 + b. -/
theorem rejected_share_eq_equilibrium_share_div (ke b : ℝ) (hke : 0 < ke) (hb : 0 < b) :
    1 - (ke + b) / (1 + b) = (1 - ke) / (1 + b) := by
  field_simp
  ring

/-- With t and q held fixed, minus the derivative of the crossover temperature T* with respect to the activation energy difference w equals (T*/w)(T*/t − 1). For a fixed activation energy of the front speed, this is the derivative of T* with respect to the activation energy of diffusion. -/
theorem neg_deriv_crossover_temperature_at_fixed_reference (w t q : ℝ) (hw : 0 < w) (ht : 0 < t) (hq : 0 < q) :
    -deriv (fun w ↦ 1 / (1 / t + q / w)) w = 1 / (1 / t + q / w) / w * (1 / (1 / t + q / w) / t - 1) := by
  have hder : HasDerivAt (fun w ↦ 1 / (1 / t + q / w)) _ w :=
    (hasDerivAt_const _ 1).fun_div (((hasDerivAt_const _ q).fun_div (hasDerivAt_id' _) (by positivity)).const_add (1 / t)) (by positivity)
  rw [hder.deriv]
  field_simp
  ring

end SolutePartitionAndCrossoverTemperatureAt
